import Mathlib

/-!
# Spin mapping: reorganisation energy from energy spreads and the self-dual zero-point parameter

Spin mapping replaces N electronic states by classical variables on a sphere with R² = 2 + Nγ, where γ is the zero-point parameter. Phase-space averages using one γ for both operators reproduce quantum traces when R⁴ = 4(N + 1), the self-duality condition.

For two sites the electronic Hamiltonian is (ep + u)σz + De·σx, with u linear in the harmonic bath coordinates. Here ep is half the site-energy difference at u = 0, De the site coupling, Es = √(ep² + De²) half the level splitting at u = 0, la the reorganisation energy, and kt the thermal energy k_BT.

The mean-square electronic energies over the uniformly sampled sphere are taken as premises: s₁² = r²Es²/3 with the bath clamped at u = 0, and s₂² = r²(Es² + la·kt/2)/3 with an independently sampled classical thermal bath, where r = 1 + γ.
-/

open Real

namespace SpinMappingReorganisationEnergyFromEnergy

/-- For positive kt, ep, De and la, the expression (2Es²/kt)(s₂²/s₁² − 1) equals the reorganisation energy la when (Es² + la·kt/2)/Es² is inserted for the ratio s₂²/s₁² of thermal to clamped mean-square electronic energy. -/
theorem reorganisation_energy_from_mean_square_ratio (kt ep De la Es : ℝ) (hkt : 0 < kt) (hep : 0 < ep) (hDe : 0 < De) (hla : 0 < la)
    (eEs : Es = √(ep ^ 2 + De ^ 2)) :
    2 * Es ^ 2 / kt * ((Es ^ 2 + la * kt / 2) / Es ^ 2 - 1) = la := by
  subst eEs
  field_simp
  ring

/-- For N > 0, the zero-point parameter γ = (2/N)(√(N + 1) − 1) satisfies the self-duality condition (2 + Nγ)² = 4(N + 1). -/
theorem zero_point_parameter_satisfies_self_duality (N : ℝ) (hN : 0 < N) :
    (2 + N * (2 / N) * (√(N + 1) - 1)) ^ 2 = 4 * (N + 1) := by
  grind

end SpinMappingReorganisationEnergyFromEnergy
